import Mathlib

/-!
# Electrostrictive strain and stress coefficients of a cubic crystal

A cubic crystal of class m-3m, such as CaF₂, strains in proportion to the square of its polarisation. C1 and C2 are the stiffnesses c₁₁ and c₁₂. U1 and U2 are the strains along and across the polarisation, divided by its square, at zero stress (Q₁₁ and Q₁₂). w1 and w2 are minus the stresses along and across it, divided by its square, at zero strain (q₁₁ and q₁₂); they are given by w1 = C1·U1 + 2·C2·U2 and w2 = C2·U1 + (C1 + C2)·U2. Ah is (w1 + 2·w2)/(C1 + 2·C2), and Bd is (w1 − w2)/(C1 − C2), with C1 ≠ C2. In the free energy per undeformed volume, p is the polarisation, along axis 3, y3 is the strain along that axis, and b is 1/(ε₀χ) at zero strain, with χ the susceptibility. C1, C2, U1, U2, b and p are taken as positive.
-/

open Real

namespace ElectrostrictiveStrainAndStressCoefficientsOf

/-- The combination q₁₁ + 2q₁₂ of the stress coefficients equals (c₁₁ + 2c₁₂)(Q₁₁ + 2Q₁₂). -/
theorem stress_coefficient_sum_rule (C1 C2 U1 U2 w1 w2 : ℝ) (hC1 : 0 < C1) (hC2 : 0 < C2) (hU1 : 0 < U1) (hU2 : 0 < U2)
    (ew1 : w1 = C1 * U1 + 2 * C2 * U2) (ew2 : w2 = C2 * U1 + (C1 + C2) * U2) :
    w1 + 2 * w2 = (C1 + 2 * C2) * (U1 + 2 * U2) := by
  subst ew2 ew1
  ring

/-- The difference q₁₁ − q₁₂ of the stress coefficients equals (c₁₁ − c₁₂)(Q₁₁ − Q₁₂). -/
theorem stress_coefficient_difference_rule (C1 C2 U1 U2 w1 w2 : ℝ) (hC1 : 0 < C1) (hC2 : 0 < C2) (hU1 : 0 < U1) (hU2 : 0 < U2)
    (ew1 : w1 = C1 * U1 + 2 * C2 * U2) (ew2 : w2 = C2 * U1 + (C1 + C2) * U2) :
    w1 - w2 = (C1 - C2) * (U1 - U2) := by
  subst ew2 ew1
  ring

/-- The longitudinal strain coefficient Q₁₁ is recovered from the stress coefficients and the stiffnesses as (Ah + 2·Bd)/3. -/
theorem longitudinal_strain_coefficient_from_stress_coefficients (C1 C2 U1 U2 w1 w2 Ah Bd : ℝ) (hC1 : 0 < C1) (hC2 : 0 < C2) (hU1 : 0 < U1) (hU2 : 0 < U2)
    (hne : C1 - C2 ≠ 0) (ew1 : w1 = C1 * U1 + 2 * C2 * U2)
    (ew2 : w2 = C2 * U1 + (C1 + C2) * U2) (eAh : Ah = (w1 + 2 * w2) / (C1 + 2 * C2))
    (eBd : Bd = (w1 - w2) / (C1 - C2)) :
    (Ah + 2 * Bd) / 3 = U1 := by
  subst eBd eAh ew2 ew1
  field_simp
  ring

/-- The transverse strain coefficient Q₁₂ is recovered from the stress coefficients and the stiffnesses as (Ah − Bd)/3. -/
theorem transverse_strain_coefficient_from_stress_coefficients (C1 C2 U1 U2 w1 w2 Ah Bd : ℝ) (hC1 : 0 < C1) (hC2 : 0 < C2) (hU1 : 0 < U1) (hU2 : 0 < U2)
    (hne : C1 - C2 ≠ 0) (ew1 : w1 = C1 * U1 + 2 * C2 * U2)
    (ew2 : w2 = C2 * U1 + (C1 + C2) * U2) (eAh : Ah = (w1 + 2 * w2) / (C1 + 2 * C2))
    (eBd : Bd = (w1 - w2) / (C1 - C2)) :
    (Ah - Bd) / 3 = U2 := by
  subst eBd eAh ew2 ew1
  field_simp
  ring

/-- With both transverse strains held at U2·p², the derivative of the free energy with respect to the axial strain y3 is zero at y3 = U1·p². -/
theorem free_energy_axial_strain_derivative_eq_zero (C1 C2 U1 U2 b p : ℝ) (hC1 : 0 < C1) (hC2 : 0 < C2) (hU1 : 0 < U1) (hU2 : 0 < U2)
    (hb : 0 < b) (hp : 0 < p) :
    deriv (fun y3 ↦ b * p ^ 2 / 2 + C1 * ((U2 * p ^ 2) ^ 2 + (U2 * p ^ 2) ^ 2 + y3 ^ 2) / 2 + C2 * (U2 * p ^ 2 * (U2 * p ^ 2) + U2 * p ^ 2 * y3 + U2 * p ^ 2 * y3) - (C1 * U1 + 2 * C2 * U2) * y3 * p ^ 2 - (C2 * U1 + (C1 + C2) * U2) * (U2 * p ^ 2 + U2 * p ^ 2) * p ^ 2) (U1 * p ^ 2) = 0 := by
  have hder : HasDerivAt (fun y3 ↦ b * p ^ 2 / 2 + C1 * ((U2 * p ^ 2) ^ 2 + (U2 * p ^ 2) ^ 2 + y3 ^ 2) / 2 + C2 * (U2 * p ^ 2 * (U2 * p ^ 2) + U2 * p ^ 2 * y3 + U2 * p ^ 2 * y3) - (C1 * U1 + 2 * C2 * U2) * y3 * p ^ 2 - (C2 * U1 + (C1 + C2) * U2) * (U2 * p ^ 2 + U2 * p ^ 2) * p ^ 2) _ (U1 * p ^ 2) :=
    ((((((((hasDerivAt_id' _).fun_pow 2).const_add ((U2 * p ^ 2) ^ 2 + (U2 * p ^ 2) ^ 2)).const_mul C1).div_const 2).const_add (b * p ^ 2 / 2)).fun_add (((((hasDerivAt_id' _).const_mul (U2 * p ^ 2)).const_add (U2 * p ^ 2 * (U2 * p ^ 2))).fun_add ((hasDerivAt_id' _).const_mul (U2 * p ^ 2))).const_mul C2)).fun_sub (((hasDerivAt_id' _).const_mul (C1 * U1 + 2 * C2 * U2)).mul_const (p ^ 2))).sub_const ((C2 * U1 + (C1 + C2) * U2) * (U2 * p ^ 2 + U2 * p ^ 2) * p ^ 2)
  rw [hder.deriv]
  ring

end ElectrostrictiveStrainAndStressCoefficientsOf
